import Mathlib

/-!
# Arsenic diffusion from a glass film into silicon: interface fluxes at curved and flat walls

A glass film (−hh < x < 0, thickness hh, outer face sealed) with uniform initial arsenic concentration C₀ lies on thick, arsenic-free silicon (x > 0) around a circular trench of radius a. The diffusivities D_ox and D_Si are constant. At the interface the flux is continuous and C_Si = m·C_ox. With Laplace variable s, q = √(s/D) in the material concerned. To first order in 1/a, the transformed concentration change is proportional to exp(−qx)/√(1+x/a) in silicon and to [cosh(q(x+hh)) + sinh(q(x+hh))/(2aq)]/√(1+x/a) in glass. For a flat wall, 1/a is replaced by 0. Further, bs = m√(D_Si/D_ox), rs = (1−bs)/(1+bs) and, with the glass's q, Ee = exp(−2q·hh) and TE = tanh(q·hh). At a flat wall, the transformed silicon concentration at the interface is (mC₀/s)·TE/(TE+bs).
-/

open Real

namespace ArsenicDiffusionFromAGlassFilm

/-- For the silicon profile exp(−qx)/√(1 + x/a), minus the slope divided by the value at x = 0 equals q + 1/(2a). This ratio is the transformed interface flux per unit concentration rise, divided by D_Si. -/
theorem silicon_profile_log_derivative_at_curved_interface (a q : ℝ) (ha : 0 < a) (hq : 0 < q) (hne : exp ((-q) * 0) / √(1 + 0 / a) ≠ 0)
    (hne1 : √(1 + 0 / a) ≠ 0) :
    (-deriv (fun x ↦ exp ((-q) * x) / √(1 + x / a)) 0) / (exp ((-q) * 0) / √(1 + 0 / a)) = q + 1 / (2 * a) := by
  have hder : HasDerivAt (fun x ↦ exp ((-q) * x) / √(1 + x / a)) _ 0 :=
    ((hasDerivAt_id' _).const_mul (-q)).exp.fun_div ((((hasDerivAt_id' _).div_const a).const_add 1).sqrt (by positivity)) (by positivity)
  rw [hder.deriv]
  simp
  ring

/-- For the glass profile with the curvature 1/a set to 0, the slope divided by the value at x = 0 equals q·tanh(q·hh). This ratio is the transformed flux through a flat interface per unit concentration drop, divided by D_ox. -/
theorem glass_profile_log_derivative_at_flat_interface (q hh : ℝ) (hq : 0 < q) (hhh : 0 < hh)
    (hne : (cosh (q * (0 + hh)) + 0 * sinh (q * (0 + hh)) / (2 * q)) / √(1 + 0 * 0) ≠ 0)
    (hne1 : √(1 + 0 * 0) ≠ 0) :
    deriv (fun x ↦ (cosh (q * (x + hh)) + 0 * sinh (q * (x + hh)) / (2 * q)) / √(1 + 0 * x)) 0 / ((cosh (q * (0 + hh)) + 0 * sinh (q * (0 + hh)) / (2 * q)) / √(1 + 0 * 0)) = q * tanh (q * hh) := by
  have hder : HasDerivAt (fun x ↦ (cosh (q * (x + hh)) + 0 * sinh (q * (x + hh)) / (2 * q)) / √(1 + 0 * x)) _ 0 :=
    ((((hasDerivAt_id' _).add_const hh).const_mul q).cosh.fun_add (((((hasDerivAt_id' _).add_const hh).const_mul q).sinh.const_mul 0).div_const (2 * q))).fun_div ((((hasDerivAt_id' _).const_mul 0).const_add 1).sqrt (by positivity)) (by positivity)
  rw [hder.deriv]
  simp only [Real.sinh_eq, Real.cosh_eq, Real.tanh_eq_sinh_div_cosh]
  field_simp
  ring

/-- With TE = (1 − Ee)/(1 + Ee) and rs = (1 − bs)/(1 + bs), the factor TE/(TE + bs) in the transformed flat-wall interface concentration equals (1 − Ee)/[(1 + bs)(1 − rs·Ee)]. -/
theorem flat_interface_factor_in_exponential_form (bs Ee TE rs : ℝ) (hbs : 0 < bs) (hEe : 0 < Ee) (hne : TE + bs ≠ 0)
    (hne1 : (1 + bs) * (1 - rs * Ee) ≠ 0) (eTE : TE = (1 - Ee) / (1 + Ee))
    (ers : rs = (1 - bs) / (1 + bs)) :
    TE / (TE + bs) = (1 - Ee) / ((1 + bs) * (1 - rs * Ee)) := by
  subst ers eTE
  field_simp
  ring

end ArsenicDiffusionFromAGlassFilm
